import Mathlib

/-!
# Screening of a static bias in a two-site model of H₂

H₂ is modelled by two orthonormal sites with hopping ts > 0 and on-site repulsion Us > 0. Both electrons share the lowest self-consistent orbital. A static bias adds potential energies +w and −w to sites 1 and 2, whose occupations become n1 = 1 + m and n2 = 1 − m. EHar = Us(n1² + n2²)/2 is the Hartree energy and Exch = −Us(n1² + n2²)/4 the exchange energy. chis is the linear response δm/δw at w = 0; for independent electrons the response is −1/ts. The kernel Ks > 0 is the Hartree kernel Us plus the exchange kernel fs, which is −Us/2 with exchange and zero without. To first order, an electron feels the potential δw + Ks·δm and a test charge δw + (Ks − fs)·δm; dividing by δw defines their inverse dielectric functions. The response theorems take chis = −1/(ts + Ks) as a premise.
-/

open Real

namespace ScreeningOfAStaticBiasIn

/-- The Hartree and exchange energies add up to Us((n1/2)² + (n2/2)²), the on-site repulsion between opposite spins when each spin carries half of a site's occupation. -/
theorem hartree_plus_exchange_eq_opposite_spin_repulsion (Us n1 n2 EHar Exch : ℝ) (hUs : 0 < Us) (hn1 : 0 < n1) (hn2 : 0 < n2)
    (eEHar : EHar = Us * (n1 ^ 2 + n2 ^ 2) / 2)
    (eExch : Exch = (-Us) * (n1 ^ 2 + n2 ^ 2) / 4) :
    EHar + Exch = Us * ((n1 / 2) ^ 2 + (n2 / 2) ^ 2) := by
  subst eExch eEHar
  ring

/-- The response chis = −1/(ts + Ks) satisfies the Dyson equation chis = χ₀ + χ₀·Ks·chis, where χ₀ = −1/ts is the independent-electron response. -/
theorem response_satisfies_dyson_equation (ts Ks chis : ℝ) (hts : 0 < ts) (hKs : 0 < Ks) (echis : chis = (-1) / (ts + Ks)) :
    chis = (-1) / ts + (-1) / ts * Ks * chis := by
  subst echis
  field_simp
  ring

/-- With χ₀ = −1/ts, the quotient χ₀/(1 − χ₀·Ks) equals the response chis = −1/(ts + Ks). -/
theorem dyson_quotient_eq_response (ts Ks chis : ℝ) (hts : 0 < ts) (hKs : 0 < Ks) (hne : 1 - (-1) / ts * Ks ≠ 0)
    (echis : chis = (-1) / (ts + Ks)) :
    (-1) / ts / (1 - (-1) / ts * Ks) = chis := by
  subst echis
  grind

/-- The inverse dielectric function for an electron, 1 + Ks·chis, equals ts/(ts + Ks). -/
theorem electron_inverse_dielectric_function (ts Ks chis : ℝ) (hts : 0 < ts) (hKs : 0 < Ks) (echis : chis = (-1) / (ts + Ks)) :
    1 + Ks * chis = ts / (ts + Ks) := by
  subst echis
  field_simp
  ring

/-- The inverse dielectric function for a test charge, 1 + (Ks − fs)·chis, equals (ts + fs)/(ts + Ks). -/
theorem test_charge_inverse_dielectric_function (ts Ks fs chis : ℝ) (hts : 0 < ts) (hKs : 0 < Ks) (echis : chis = (-1) / (ts + Ks)) :
    1 + (Ks - fs) * chis = (ts + fs) / (ts + Ks) := by
  subst echis
  field_simp
  ring

end ScreeningOfAStaticBiasIn
